import Mathlib

/-!
# Removal of a graded hydrogen-modified nitride layer: initial depth and slowing of the surface

A flat nitride surface recedes into a film with a frozen hydrogen modification c₀·exp(−x/L) at depth x, where L > 0 is the decay length. The removal speed is r + k·c, where c is the modification at the surface, r > 0 the speed on pristine nitride and k > 0 a constant. With the dimensionless enhancement s = k·c₀/r > 0, the surface depth z obeys dz/dt = r·(1 + s·exp(−z/L)) with z(0) = 0, where t is the time since removal began.

Integration gives the depth z(t) = L·log((1 + s)·exp(r·t/L) − s), with log the natural logarithm, and the speed v(t) = r/(1 − (s/(1 + s))·exp(−r·t/L)). The theorems take these two expressions as given. The symbol vt denotes the speed v(t) at time t.
-/

open Real

namespace RemovalOfAGradedHydrogenModified

/-- The depth z(t) = L·log((1 + s)·exp(r·t/L) − s) is zero at t = 0. -/
theorem depth_is_zero_at_start (r L s : ℝ) (hr : 0 < r) (hL : 0 < L) (hs : 0 < s) :
    L * log ((1 + s) * exp (r * 0 / L) - s) = 0 := by
  norm_num

/-- At a time t > 0 where its denominator is nonzero, the removal speed v(t) = r/(1 − (s/(1 + s))·exp(−r·t/L)) has the time derivative −vt·(vt − r)/L, where vt is the speed at that time. -/
theorem time_derivative_of_removal_speed (t r L s vt : ℝ) (ht : 0 < t) (hr : 0 < r) (hL : 0 < L) (hs : 0 < s)
    (hne : 1 - s / (1 + s) * exp ((-r) * t / L) ≠ 0)
    (evt : vt = r / (1 - s / (1 + s) * exp ((-r) * t / L))) :
    deriv (fun t ↦ r / (1 - s / (1 + s) * exp ((-r) * t / L))) t = (-vt) * (vt - r) / L := by
  subst evt
  have hder : HasDerivAt (fun t ↦ r / (1 - s / (1 + s) * exp ((-r) * t / L))) _ t :=
    (hasDerivAt_const _ r).fun_div (((((hasDerivAt_id' _).const_mul (-r)).div_const L).exp.const_mul (s / (1 + s))).const_sub 1) hne
  rw [hder.deriv]
  grind

end RemovalOfAGradedHydrogenModified
